import Mathlib

/-!
# Charge pumping by one interface trap under a switched word line

A memory word line is switched on and off periodically next to an interface trap that holds at most one electron. The trap only captures during the on phase, at the rate (1 − occupancy)/tc, and only emits during the off phase, at the rate occupancy/te. Here occupancy means the mean number of electrons in the trap, and tc and te are the capture and emission time constants. In the theorems on a single phase, x is the time since that phase began and f is the occupancy at its beginning. In the theorem on the release per cycle, x is the full duration of the on phase, b is the factor by which the occupancy falls over one off phase, and the occupancy repeats from cycle to cycle.
-/

open Real

namespace ChargePumpingByOneInterfaceTrap

/-- The occupancy 1 − (1 − f)·exp(−x/tc) satisfies the capture equation: its time derivative is one minus the occupancy, divided by tc. -/
theorem on_phase_occupancy_satisfies_capture_equation (x tc f : ℝ) (hx : 0 < x) (htc : 0 < tc) (hf : 0 < f) :
    deriv (fun x ↦ 1 - (1 - f) * exp ((-x) / tc)) x = (1 - (1 - (1 - f) * exp ((-x) / tc))) / tc := by
  have hder : HasDerivAt (fun x ↦ 1 - (1 - f) * exp ((-x) / tc)) _ x :=
    (((hasDerivAt_id' _).fun_neg.div_const tc).exp.const_mul (1 - f)).const_sub 1
  rw [hder.deriv]
  ring

/-- The occupancy f·exp(−x/te) satisfies the emission equation: its time derivative is minus the occupancy, divided by te. -/
theorem off_phase_occupancy_satisfies_emission_equation (x te f : ℝ) (hx : 0 < x) (hte : 0 < te) (hf : 0 < f) :
    deriv (fun x ↦ f * exp ((-x) / te)) x = (-f) * exp ((-x) / te) / te := by
  have hder : HasDerivAt (fun x ↦ f * exp ((-x) / te)) _ x :=
    ((hasDerivAt_id' _).fun_neg.div_const te).exp.const_mul f
  rw [hder.deriv]
  ring

/-- With a = exp(−x/tc), the mean number of electrons released per cycle is (1 − a)(1 − b)/(1 − ab). Its derivative with respect to the on time x at fixed b is a(1 − b)²/(tc·(1 − ab)²). -/
theorem deriv_release_per_cycle_wrt_on_time (x tc b : ℝ) (hx : 0 < x) (htc : 0 < tc) (hb : 0 < b) (hne : 1 - b * exp ((-x) / tc) ≠ 0)
    (hne1 : tc * (1 - b * exp ((-x) / tc)) ^ 2 ≠ 0) :
    deriv (fun x ↦ (1 - exp ((-x) / tc)) * (1 - b) / (1 - b * exp ((-x) / tc))) x = exp ((-x) / tc) * (1 - b) ^ 2 / (tc * (1 - b * exp ((-x) / tc)) ^ 2) := by
  have hder : HasDerivAt (fun x ↦ (1 - exp ((-x) / tc)) * (1 - b) / (1 - b * exp ((-x) / tc))) _ x :=
    ((((hasDerivAt_id' _).fun_neg.div_const tc).exp.const_sub 1).mul_const (1 - b)).fun_div ((((hasDerivAt_id' _).fun_neg.div_const tc).exp.const_mul b).const_sub 1) hne
  rw [hder.deriv]
  grind

end ChargePumpingByOneInterfaceTrap
